import Mathlib

/-!
# Bose occupations and two-phonon transition strengths

Two independent harmonic phonon modes with frequencies ω₁ and ω₂ are in thermal equilibrium at temperature T. The symbols x = ħω₁/(k_BT) and y = ħω₂/(k_BT) are their quantum energies in units of k_BT, both positive. The mean occupations are the Bose functions nx = 1/(eˣ − 1) and ny = 1/(eʸ − 1).

The product of the two dimensionless coordinates, each the sum of a lowering and a raising operator, changes the phonon number of each mode by one. The thermally averaged squared matrix element of such a transition, its strength, is a product with one factor per mode: n + 1 for a phonon created and n for a phonon absorbed, where n is the occupation of that mode. These strengths are taken as given.
-/

open Real

namespace BoseOccupationsAndTwoPhononTransition

/-- The strength for creating one phonon in each mode, multiplied by the Boltzmann factor of the summed phonon energies, equals the strength for absorbing one phonon from each mode. -/
theorem pair_creation_mul_boltzmann_eq_pair_absorption (x y nx ny : ℝ) (hx : 0 < x) (hy : 0 < y) (hne : exp x - 1 ≠ 0) (hne1 : exp y - 1 ≠ 0)
    (enx : nx = 1 / (exp x - 1)) (eny : ny = 1 / (exp y - 1)) :
    (nx + 1) * (ny + 1) * exp (-(x + y)) = nx * ny := by
  subst eny enx
  simp only [Real.exp_add, Real.exp_sub, Real.exp_neg]
  field_simp
  ring

/-- The strength for creating a phonon in the first mode and absorbing one from the second, multiplied by the Boltzmann factor of the energy difference x − y, equals the strength of the reverse transition. -/
theorem phonon_exchange_mul_boltzmann_eq_reverse_exchange (x y nx ny : ℝ) (hx : 0 < x) (hy : 0 < y) (hne : exp x - 1 ≠ 0) (hne1 : exp y - 1 ≠ 0)
    (enx : nx = 1 / (exp x - 1)) (eny : ny = 1 / (exp y - 1)) :
    (nx + 1) * ny * exp (-(x - y)) = nx * (ny + 1) := by
  subst eny enx
  simp only [Real.exp_add, Real.exp_sub, Real.exp_neg]
  field_simp
  ring

/-- The negative derivative of the Bose occupation with respect to x, the phonon energy in units of k_BT, equals nx(nx + 1). -/
theorem neg_deriv_bose_occupation_eq_mul_add_one (x nx : ℝ) (hx : 0 < x) (hne : exp x - 1 ≠ 0) (enx : nx = 1 / (exp x - 1)) :
    -deriv (fun x ↦ 1 / (exp x - 1)) x = nx * (nx + 1) := by
  subst enx
  have hder : HasDerivAt (fun x ↦ 1 / (exp x - 1)) _ x :=
    (hasDerivAt_const _ 1).fun_div ((hasDerivAt_id' _).exp.sub_const 1) hne
  rw [hder.deriv]
  field_simp
  ring

end BoseOccupationsAndTwoPhononTransition
